import Mathlib

/-!
# Frontier electron counts of metal and main-group fragments

In a Hückel model of isolobal fragments, levels fill from the bottom with two electrons each. The central atom brings vv valence electrons, its neutral ligands together bring ll (1 per H, 2 per CO, 5 for cyclopentadienyl), and kk hybrids have no ligand. These free hybrids are the frontier orbitals. A metal has six octahedral hybrids; below its free hybrids lie 6 − kk metal–ligand bonding levels and three t₂g levels. A main-group atom has four sp³ hybrids; below its free hybrids lie 4 − kk bonding levels to hydrogen. The electrons left after filling these lower levels occupy the free hybrids, provided their number is between 0 and 2·kk. A vertex of an octahedral borane cage, such as BH or Fe(CO)₃, has kk = 3, and its frontier electrons are its skeletal electrons. The theorems simplify these counts algebraically, taking vv, ll and kk as positive reals.
-/

open Real

namespace FrontierElectronCountsOfMetalAnd

/-- Subtracting 6 − kk metal–ligand bonding pairs and six t₂g electrons from the vv + ll electrons of a metal fragment leaves vv + ll − 18 + 2·kk. -/
theorem metal_fragment_frontier_electron_count (vv ll kk : ℝ) (hvv : 0 < vv) (hll : 0 < ll) (hkk : 0 < kk) :
    vv + ll - 2 * (6 - kk) - 6 = vv + ll - 18 + 2 * kk := by
  ring

/-- Subtracting 4 − kk bonding pairs from the vv + ll electrons of a main-group fragment leaves vv + ll − 8 + 2·kk. -/
theorem main_group_fragment_frontier_electron_count (vv ll kk : ℝ) (hvv : 0 < vv) (hll : 0 < ll) (hkk : 0 < kk) :
    vv + ll - 2 * (4 - kk) = vv + ll - 8 + 2 * kk := by
  ring

/-- For a metal vertex with three free hybrids, subtracting three metal–ligand bonding pairs and six t₂g electrons from vv + ll leaves vv + ll − 12. -/
theorem metal_vertex_skeletal_electron_count (vv ll : ℝ) (hvv : 0 < vv) (hll : 0 < ll) :
    vv + ll - 2 * (6 - 3) - 6 = vv + ll - 12 := by
  ring

/-- For a main-group vertex with three free hybrids, subtracting the one bonding pair to hydrogen from vv + ll leaves vv + ll − 2. -/
theorem main_group_vertex_skeletal_electron_count (vv ll : ℝ) (hvv : 0 < vv) (hll : 0 < ll) :
    vv + ll - 2 * (4 - 3) = vv + ll - 2 := by
  ring

end FrontierElectronCountsOfMetalAnd
